import Mathlib

/-!
# Langevin friction calibration and electronic lag in second-generation Car–Parrinello dynamics

In second-generation Car–Parrinello dynamics, unconverged electronic states are assumed to exert a friction with rate gd. A thermostat adds friction rate gl and noise of strength proportional to (gs + gl)·kt, where gs is a trial value for gd and kt the target temperature times k_B. For memoryless friction, the stationary kinetic temperature times k_B is taken as ktstar = kt·(gs + gl)/(gd + gl).

A one-mode model has displacement x, electronic coefficient cc (a length), energy ks·x²/2 + kps·(cc − x)²/2 with stiffnesses ks and kps, and Born–Oppenheimer angular frequency ws. In a time step hs, the displacement goes from xold to xnew and the coefficient from cold to cnew, the corrector removing a fraction wfrac of the error xnew − cold. With electronic lag time ts, the effective friction rate is taken as gef = gd/(1 + (gd + gl)·ts + ws²·ts²).
-/

open Real

namespace LangevinFrictionCalibrationAndElectronicLag

/-- If the kinetic temperature is given by ktstar = kt·(gs + gl)/(gd + gl), the inferred friction (gs + gl)·kt/ktstar − gl equals gd for any positive trial value gs. -/
theorem friction_recovered_from_kinetic_temperature (kt gs gl gd ktstar : ℝ) (hkt : 0 < kt) (hgs : 0 < gs) (hgl : 0 < gl) (hgd : 0 < gd)
    (ektstar : ktstar = kt * (gs + gl) / (gd + gl)) :
    (gs + gl) * kt / ktstar - gl = gd := by
  subst ektstar
  field_simp
  ring

/-- Minus the derivative of the model energy with respect to x, at fixed electronic coefficient cc, equals −ks·x − kps·(x − cc). -/
theorem force_at_fixed_electronic_coefficient (x cc ks kps : ℝ) (hks : 0 < ks) (hkps : 0 < kps) :
    -deriv (fun x ↦ ks * x ^ 2 / 2 + kps * (cc - x) ^ 2 / 2) x = (-ks) * x - kps * (x - cc) := by
  have hder : HasDerivAt (fun x ↦ ks * x ^ 2 / 2 + kps * (cc - x) ^ 2 / 2) _ x :=
    ((((hasDerivAt_id' _).fun_pow 2).const_mul ks).div_const 2).fun_add (((((hasDerivAt_id' _).const_sub cc).fun_pow 2).const_mul kps).div_const 2)
  rw [hder.deriv]
  ring

/-- For the corrector fraction wfrac = hs/(hs + ts), the quantity hs·(1 − wfrac)/wfrac equals the lag time ts. -/
theorem lag_time_from_corrector_fraction (ts hs wfrac : ℝ) (hts : 0 < ts) (hhs : 0 < hs) (ewfrac : wfrac = hs / (hs + ts)) :
    hs * (1 - wfrac) / wfrac = ts := by
  subst ewfrac
  field_simp
  ring

/-- For one corrector step with wfrac = hs/(hs + ts), ts times the difference quotient of the error (displacement minus coefficient) equals ts times the difference quotient of the displacement, minus the new error xnew − cnew. -/
theorem corrector_step_as_error_difference_equation (xold xnew cold ts hs wfrac cnew : ℝ) (hts : 0 < ts) (hhs : 0 < hs)
    (ewfrac : wfrac = hs / (hs + ts)) (ecnew : cnew = cold + wfrac * (xnew - cold)) :
    ts * (xnew - cnew - (xold - cold)) / hs = ts * (xnew - xold) / hs - (xnew - cnew) := by
  subst ecnew ewfrac
  field_simp
  ring

/-- With the effective friction gef = gd/(1 + (gd + gl)·ts + ws²·ts²), the relative excess gd/gef − 1 equals (gd + gl)·ts + ws²·ts². -/
theorem relative_excess_of_friction_over_effective_friction (gl gd ts ws gef : ℝ) (hgl : 0 < gl) (hgd : 0 < gd) (hts : 0 < ts) (hws : 0 < ws)
    (egef : gef = gd / (1 + (gd + gl) * ts + ws ^ 2 * ts ^ 2)) :
    gd / gef - 1 = (gd + gl) * ts + ws ^ 2 * ts ^ 2 := by
  subst egef
  field_simp
  ring

/-- Regard the inferred friction (gs + gl)·kt/u − gl as a function of u, the measured kinetic temperature times k_B. Its derivative at u = ktstar, multiplied by ktstar, equals −(gd + gl) for any positive trial value gs. -/
theorem sensitivity_of_inferred_friction_to_kinetic_temperature (kt gs gl gd ktstar : ℝ) (hkt : 0 < kt) (hgs : 0 < gs) (hgl : 0 < gl) (hgd : 0 < gd)
    (ektstar : ktstar = kt * (gs + gl) / (gd + gl)) :
    deriv (fun u ↦ (gs + gl) * kt / u - gl) ktstar * ktstar = -(gd + gl) := by
  subst ektstar
  have hder : HasDerivAt (fun u ↦ (gs + gl) * kt / u - gl) _ (kt * (gs + gl) / (gd + gl)) :=
    ((hasDerivAt_const _ ((gs + gl) * kt)).fun_div (hasDerivAt_id' _) (by positivity)).sub_const gl
  rw [hder.deriv]
  field_simp
  ring

end LangevinFrictionCalibrationAndElectronicLag
